import Mathlib

/-!
# Gains and Anode Current in the Two-Transistor Model of a pnpn Latch

A pnp transistor (index 1) and an npn transistor (index 2) form a pnpn latch: the collector of each is joined to the base of the other. Both are in the active mode, without avalanche multiplication or shunt paths.

In gain_product_from_common_base_gains, a and b are the dc common-base gains of the pnp and the npn transistor.

In anode_current_in_common_base_form, IB is the steady anode current, g the gate current into the npn base, and j1 the sum of both open-emitter collector leakage currents. t1 and t2 are the base transit times, u1 and u2 the lifetimes of the stored base charges, and B1 = u1/t1 and B2 = u2/t2 the common-emitter gains.

In incremental_gain_of_npn, y is the npn emitter current divided by a constant scale current, and the dc common-base gain is modelled as b·y/(1 + y), with b its high-current limit.
-/

open Real

namespace GainsAndAnodeCurrentInThe

/-- One minus the product of the common-emitter gains a/(1 − a) and b/(1 − b) equals one minus the sum of the common-base gains, divided by (1 − a)(1 − b). -/
theorem gain_product_from_common_base_gains (a b : ℝ) (ha : 0 < a) (hb : 0 < b) (hne : 1 - a ≠ 0) (hne1 : 1 - b ≠ 0)
    (hne2 : (1 - a) * (1 - b) ≠ 0) :
    1 - a / (1 - a) * (b / (1 - b)) = (1 - a - b) / ((1 - a) * (1 - b)) := by
  field_simp
  ring

/-- The anode current given in terms of the common-emitter gains B1 and B2 equals the two-transistor expression (α₂·g + j1)/(1 − α₁ − α₂), where α₁ = B1/(1 + B1) and α₂ = B2/(1 + B2) are the common-base gains. -/
theorem anode_current_in_common_base_form (j1 g t1 t2 u1 u2 B1 B2 IB : ℝ) (hj1 : 0 < j1) (hg : 0 < g) (ht1 : 0 < t1) (ht2 : 0 < t2)
    (hu1 : 0 < u1) (hu2 : 0 < u2) (hne : 1 - B1 * B2 ≠ 0)
    (hne1 : 1 - B1 / (1 + B1) - B2 / (1 + B2) ≠ 0) (eB1 : B1 = u1 / t1) (eB2 : B2 = u2 / t2)
    (eIB : IB = (1 + B1) * (B2 * g + (1 + B2) * j1) / (1 - B1 * B2)) :
    IB = (B2 / (1 + B2) * g + j1) / (1 - B1 / (1 + B1) - B2 / (1 + B2)) := by
  subst eIB eB2 eB1
  field_simp
  ring

/-- The derivative with respect to y of b·y²/(1 + y), the npn collector current without leakage in units of the scale current, is b(1 − 1/(1 + y)²). This is the incremental common-base gain of the npn transistor. -/
theorem incremental_gain_of_npn (b y : ℝ) (hb : 0 < b) (hy : 0 < y) :
    deriv (fun y ↦ b * y ^ 2 / (1 + y)) y = b * (1 - 1 / (1 + y) ^ 2) := by
  have hder : HasDerivAt (fun y ↦ b * y ^ 2 / (1 + y)) _ y :=
    (((hasDerivAt_id' _).fun_pow 2).const_mul b).fun_div ((hasDerivAt_id' _).const_add 1) (by positivity)
  rw [hder.deriv]
  field_simp
  ring

end GainsAndAnodeCurrentInThe
